import Mathlib

/-!
# Drift velocity of electrons in a narrow c-axis band

Electrons in a crystal move along the c axis in a band of energy (w/2)(1 − cos(q·dd)). Here w is the full width of the band, q the wave number along the axis, dd the period that fixes the zone width 2π/dd, and hb the reduced Planck constant. A uniform electric field of magnitude F drives the electrons, which stay in this band and re-enter the zone at the opposite boundary. Collisions relax their non-degenerate, steady distribution, with one constant time τ, to the Maxwell distribution at the lattice temperature. The dimensionless field is x = e·F·dd·τ/hb, with e the elementary charge, and cc is the average of cos(q·dd) over the Maxwell distribution. The drift velocity along the force is then (w·dd/(2·hb))·cc·x/(1 + x²), where x/(1 + x²) is called the field factor.
-/

open Real

namespace DriftVelocityOfElectronsInA

/-- The derivative of the band energy with respect to the wave number, divided by the reduced Planck constant, is the electron velocity (w·dd/(2·hb))·sin(q·dd). -/
theorem band_velocity_eq_sin (w dd hb q : ℝ) (hw : 0 < w) (hdd : 0 < dd) (hhb : 0 < hb) (hq : 0 < q) :
    deriv (fun q ↦ w / 2 * (1 - cos (q * dd))) q / hb = w * dd / (2 * hb) * sin (q * dd) := by
  have hder : HasDerivAt (fun q ↦ w / 2 * (1 - cos (q * dd))) _ q :=
    (((hasDerivAt_id' _).mul_const dd).cos.const_sub 1).const_mul (w / 2)
  rw [hder.deriv]
  ring

/-- The field factor x/(1 + x²) of the drift velocity differs from 1/2 by (1 − x)²/(2(1 + x²)). -/
theorem half_sub_field_factor_eq (x : ℝ) (hx : 0 < x) :
    1 / 2 - x / (1 + x ^ 2) = (1 - x) ^ 2 / (2 * (1 + x ^ 2)) := by
  field_simp
  ring

/-- The derivative of the field factor x/(1 + x²) with respect to the dimensionless field x is (1 − x²)/(1 + x²)². -/
theorem deriv_field_factor (x : ℝ) (hx : 0 < x) :
    deriv (fun x ↦ x / (1 + x ^ 2)) x = (1 - x ^ 2) / (1 + x ^ 2) ^ 2 := by
  have hder : HasDerivAt (fun x ↦ x / (1 + x ^ 2)) _ x :=
    (hasDerivAt_id' _).fun_div (((hasDerivAt_id' _).fun_pow 2).const_add 1) (by positivity)
  rw [hder.deriv]
  ring

/-- In units of w/2, the energy that the field supplies per electron in one relaxation time, x·(x·cc/(1 + x²)), equals the excess of the mean band energy over its Maxwell value, cc − cc/(1 + x²). -/
theorem field_energy_per_relaxation_time_eq_excess_band_energy (x cc : ℝ) (hx : 0 < x) (hcc : 0 < cc) :
    x * (x * cc / (1 + x ^ 2)) = cc - cc / (1 + x ^ 2) := by
  field_simp
  ring

end DriftVelocityOfElectronsInA
